import Mathlib

/-!
# Pressure drop across a growing dust cake and the time to a pressure limit

Gas of viscosity mu, in Stokes flow at face velocity U, deposits all its dust (mass concentration cd; equal spheres, diameter dg, density rp) on a filter. At time t the incompressible cake has porosity ep and thickness L. Modelling the pores as identical channels with shape factor ks, length tau·L and the pores' volume and wall area gives the pressure drop Pch. In Happel's cell model, b is the cell-to-grain radius ratio and Mb the denominator of the flow coefficients. For dilute dust, the time to a fixed cake pressure drop is proportional to 1/(cd·U²). Q is the gas volume flow, Af the filter area, md the dust mass rate. A filter medium of resistance Rs adds the drop mu·Rs·U, the fraction xs of the total pressure-drop limit Pm; Ts is the time to reach Pm, up to a U-independent factor.
-/

open Real

namespace PressureDropAcrossAGrowingDust

/-- The pressure drop along channels of length tau·L, with mean velocity tau·U/ep and hydraulic radius ep·dg/(6(1 − ep)), equals the Kozeny–Carman expression with coefficient 36·ks·tau². -/
theorem channel_pressure_drop_eq_kozeny_carman (mu U L dg ks tau ep Pch : ℝ) (hmu : 0 < mu) (hU : 0 < U) (hL : 0 < L) (hdg : 0 < dg)
    (hks : 0 < ks) (htau : 0 < tau) (hep : 0 < ep) (hne : (ep * dg / (6 * (1 - ep))) ^ 2 ≠ 0)
    (hne1 : 6 * (1 - ep) ≠ 0)
    (ePch : Pch = ks * mu * (tau * U / ep) * tau * L / (ep * dg / (6 * (1 - ep))) ^ 2) :
    Pch = 36 * ks * tau ^ 2 * mu * (1 - ep) ^ 2 * U * L / (ep ^ 3 * dg ^ 2) := by
  subst ePch
  field_simp
  ring

/-- The thickness L(t) = cd·U·t/(rp(1 − ep))/(1 − δ), with δ = cd/(rp(1 − ep)), satisfies the solid mass balance at the advancing cake surface, rp(1 − ep)·dL/dt = cd·(U + dL/dt). -/
theorem cake_thickness_satisfies_solid_mass_balance (U cd rp t ep : ℝ) (hU : 0 < U) (hcd : 0 < cd) (hrp : 0 < rp) (ht : 0 < t) (hep : 0 < ep)
    (hne : 1 - cd / (rp * (1 - ep)) ≠ 0) (hne1 : rp * (1 - ep) ≠ 0) :
    rp * (1 - ep) * deriv (fun t ↦ cd * U * t / (rp * (1 - ep)) / (1 - cd / (rp * (1 - ep)))) t = cd * (U + deriv (fun t ↦ cd * U * t / (rp * (1 - ep)) / (1 - cd / (rp * (1 - ep)))) t) := by
  have hder : HasDerivAt (fun t ↦ cd * U * t / (rp * (1 - ep)) / (1 - cd / (rp * (1 - ep)))) _ t :=
    (((hasDerivAt_id' _).const_mul (cd * U)).div_const (rp * (1 - ep))).div_const (1 - cd / (rp * (1 - ep)))
  rw [hder.deriv]
  grind

/-- The cell-model denominator Mb = 2b⁶ − 3b⁵ + 3b − 2 factors as (b − 1)³(b + 1)(2b² + b + 2). -/
theorem cell_denominator_factorization (b Mb : ℝ) (hb : 0 < b) (eMb : Mb = 2 * b ^ 6 - 3 * b ^ 5 + 3 * b - 2) :
    Mb = (b - 1) ^ 3 * (b + 1) * (2 * b ^ 2 + b + 2) := by
  subst eMb
  ring

/-- With concentration cd = md/Q and face velocity U = Q/Af, the factor 1/(cd·U²) in the time to a fixed cake pressure drop equals Af²/(md·Q). -/
theorem time_factor_in_terms_of_area_flow_and_dust_rate (Q Af md : ℝ) (hQ : 0 < Q) (hAf : 0 < Af) (hmd : 0 < md) :
    1 / (md / Q * (Q / Af) ^ 2) = Af ^ 2 / (md * Q) := by
  field_simp

/-- With the filter medium in series, the scaled time Ts = (1 − xs)/U², where xs = mu·Rs·U/Pm, has the local velocity exponent (U/Ts)·dTs/dU = −2 − xs/(1 − xs), for xs ≠ 1. -/
theorem local_velocity_exponent_with_medium_resistance (mu U Pm Rs xs Ts : ℝ) (hmu : 0 < mu) (hU : 0 < U) (hPm : 0 < Pm) (hRs : 0 < Rs)
    (hne : Ts ≠ 0) (hne1 : 1 - xs ≠ 0) (exs : xs = mu * Rs * U / Pm)
    (eTs : Ts = (1 - xs) / U ^ 2) :
    U * deriv (fun U ↦ (1 - mu * Rs * U / Pm) / U ^ 2) U / Ts = (-2) - xs / (1 - xs) := by
  subst eTs exs
  have hder : HasDerivAt (fun U ↦ (1 - mu * Rs * U / Pm) / U ^ 2) _ U :=
    ((((hasDerivAt_id' _).const_mul (mu * Rs)).div_const Pm).const_sub 1).fun_div ((hasDerivAt_id' _).fun_pow 2) (by positivity)
  rw [hder.deriv]
  grind

end PressureDropAcrossAGrowingDust
